import Mathlib

/-!
# Gel thresholds for grouped and independent site openings

Many clusters of equal mass receive events at random, with a Poisson-distributed number per cluster of mean mu. Each event opens m sites on the cluster it hits, and the supply of sites is unlimited. A fraction p of all open sites bond in random pairs, without loops.

An open site leads through its possible bond to R = p·(m − 1 + m·mu) further open sites on average. Setting R = 1 gives the grouped threshold mu = (1 + 1/p)/m − 1, which is the gel threshold where it is not negative. For comparison, the same mean number of openings, m·mu per cluster, can fall independently on the clusters. The gel threshold is then mu = 1/(p·m).
-/

open Real

namespace GelThresholdsForGroupedAndIndependent

/-- The threshold for independent openings minus the grouped threshold is 1 − 1/m, whatever the value of p. -/
theorem independent_sub_grouped_threshold (p m : ℝ) (hp : 0 < p) (hm : 0 < m) :
    1 / (p * m) - ((1 + 1 / p) / m - 1) = 1 - 1 / m := by
  ring

/-- The grouped threshold divided by the threshold for independent openings, written as multiplication by p·m, is 1 − p·(m − 1). -/
theorem grouped_threshold_div_independent (p m : ℝ) (hp : 0 < p) (hm : 0 < m) :
    ((1 + 1 / p) / m - 1) * p * m = 1 - p * (m - 1) := by
  field_simp
  ring

/-- The expression 1 + p·m·mu/(1 − R) for the weight-average number of clusters in a finite structure equals the grouped threshold divided by the difference between this threshold and mu. -/
theorem weight_average_size_eq_threshold_form (mu p m : ℝ) (hmu : 0 < mu) (hp : 0 < p) (hm : 0 < m)
    (hne : 1 - p * (m - 1 + m * mu) ≠ 0) (hne1 : (1 + 1 / p) / m - 1 - mu ≠ 0) :
    1 + p * m * mu / (1 - p * (m - 1 + m * mu)) = ((1 + 1 / p) / m - 1) / ((1 + 1 / p) / m - 1 - mu) := by
  grind

end GelThresholdsForGroupedAndIndependent
